import Mathlib

/-!
# Etch time of a transport-limited hole and its splitting into decks

A vertical hole is etched by neutrals that reach its bottom by steady Knudsen flow. The walls are inert and re-emit by the cosine law, the flux at the mouth is fixed, end corrections are neglected, and each reacted neutral removes the same volume. Here w is the hole diameter, s the probability that a neutral striking the bottom reacts, and q the etch rate at zero depth. In this model the etch rate at depth z is q/(1 + 3sz/(4w)), and zt is the depth after etch time t.

If a depth H is split into decks, each etched from its own open mouth, the total time is H/q plus 3s/(8wq) times the sum of the squared deck heights. u1, u2 and u3 are the heights of three decks. For k equal decks the term quadratic in H is 3sH²/(8wq) times 1/k.
-/

open Real

namespace EtchTimeOfATransportLimited

/-- For positive t, s, w and q, the depth zt = (4w/(3s))·(√(1 + 3sqt/(2w)) − 1) has a time derivative equal to q/(1 + 3s·zt/(4w)), the etch rate at that depth. -/
theorem depth_formula_satisfies_etch_rate_equation (t s w q zt : ℝ) (ht : 0 < t) (hs : 0 < s) (hw : 0 < w) (hq : 0 < q)
    (hne : 1 + 3 * s * zt / (4 * w) ≠ 0)
    (ezt : zt = 4 * w / (3 * s) * (√(1 + 3 * s * q * t / (2 * w)) - 1)) :
    deriv (fun t ↦ 4 * w / (3 * s) * (√(1 + 3 * s * q * t / (2 * w)) - 1)) t = q / (1 + 3 * s * zt / (4 * w)) := by
  subst ezt
  have hder : HasDerivAt (fun t ↦ 4 * w / (3 * s) * (√(1 + 3 * s * q * t / (2 * w)) - 1)) _ t :=
    ((((((hasDerivAt_id' _).const_mul (3 * s * q)).div_const (2 * w)).const_add 1).sqrt (by positivity)).sub_const 1).const_mul (4 * w / (3 * s))
  rw [hder.deriv]
  grind

/-- The sum of the squared heights of three decks equals one third of the squared total depth plus the sum of the squared deviations of the heights from their mean. -/
theorem three_deck_sum_of_squared_heights_decomposition (u1 u2 u3 : ℝ) (hu1 : 0 < u1) (hu2 : 0 < u2) (hu3 : 0 < u3) :
    u1 ^ 2 + u2 ^ 2 + u3 ^ 2 = (u1 + u2 + u3) ^ 2 / 3 + (u1 - (u1 + u2 + u3) / 3) ^ 2 + (u2 - (u1 + u2 + u3) / 3) ^ 2 + (u3 - (u1 + u2 + u3) / 3) ^ 2 := by
  ring

/-- For positive k, going from k to k + 1 equal decks lowers the factor 1/k of the quadratic etch-time term by 1/(k(k + 1)). -/
theorem inverse_deck_count_decrease_from_one_more_deck (k : ℝ) (hk : 0 < k) :
    1 / k - 1 / (k + 1) = 1 / (k * (k + 1)) := by
  field_simp
  ring

end EtchTimeOfATransportLimited
